import Mathlib

/-!
# Easy-cone state of a CoFeB/MgO free layer

A uniformly magnetised CoFeB disc on MgO has its magnetisation at angle θ to the film normal, with no in-plane anisotropy or external field. Up to a constant, its energy density is a1·x + a2·x², where x = sin²θ and a1, a2 are the first- and second-order effective anisotropy constants. The interface energy per area is g1·sin²θ + g2·sin⁴θ. With w the layer thickness, a1 = g1/w − gd and a2 = g2/w. Here gd = ½Nμ₀Mₛ² is the shape anisotropy constant, Mₛ the saturation magnetisation and N the normal minus the in-plane demagnetising factor; g1, g2 and gd are independent of thickness. For a1 < 0 and a2 > −a1/2, the ground state is a cone with sin²θc = −a1/(2·a2). This holds for thicknesses between t₁ = g1/gd and t₂ = (g1 + 2·g2)/gd.
-/

open Real

namespace EasyConeStateOfACofeb

/-- For a2 > 0 and x = sin²θ > 0, the energy density equals a2·(x − x₀)² − a1²/(4·a2), with x₀ = −a1/(2·a2). -/
theorem anisotropy_energy_completed_square (a1 a2 x : ℝ) (ha2 : 0 < a2) (hx : 0 < x) :
    a1 * x + a2 * x ^ 2 = a2 * (x + a1 / (2 * a2)) ^ 2 - a1 ^ 2 / (4 * a2) := by
  field_simp
  ring

/-- For positive g1, g2, gd and thickness w, the ratio −a1/(2·a2), which is sin²θc in the cone state, equals (w − t₁)/(t₂ − t₁). -/
theorem cone_sin_sq_linear_in_thickness (g1 g2 gd w : ℝ) (hg1 : 0 < g1) (hg2 : 0 < g2) (hgd : 0 < gd) (hw : 0 < w)
    (hne : (g1 + 2 * g2) / gd - g1 / gd ≠ 0) :
    (-(g1 / w - gd)) / (2 * g2 / w) = (w - g1 / gd) / ((g1 + 2 * g2) / gd - g1 / gd) := by
  field_simp
  ring

/-- For a2 > 0, the in-plane energy density a1 + a2 minus the value −a1²/(4·a2) equals a2·(1 + a1/(2·a2))². In the cone state, the subtracted value is the energy density of the cone and the result is a2·cos⁴θc. -/
theorem in_plane_minus_cone_energy (a1 a2 : ℝ) (ha2 : 0 < a2) :
    a1 + a2 + a1 ^ 2 / (4 * a2) = a2 * (1 + a1 / (2 * a2)) ^ 2 := by
  field_simp
  ring

end EasyConeStateOfACofeb
